import Mathlib

/-!
# Small-angle deflection of an ion by a screened atom and its inverse-square approximation

A classical ion of constant laboratory energy En passes an atom at rest along a straight line with impact parameter b. Its small deflection angle is −1/(2·En) times the b-derivative of the potential integrated along the path. Lindhard's screened potential at separation r is Ks·(1/r − 1/√(r² + rs²)), where Ks = Z₁Z₂e²/(4πε₀) is the Coulomb strength for atomic numbers Z₁, Z₂ and rs is the screening radius. Its path integral is taken as Ks·log(1 + rs²/b²). The approximating potential Cs/r², of strength Cs, has the path integral π·Cs/b.

An ion is lost from a channelled beam when one collision deflects it beyond a critical angle. x is the impact parameter at which the screened deflection equals that angle, divided by rs. With Cs = Ks·rs/π, the ratio of screened to inverse-square loss cross-section is taken as 2x/(1 + x²). All variables are positive.
-/

open Real

namespace SmallAngleDeflectionOfAnIon

/-- Differentiating the path integral Ks·log(1 + rs²/b²) of the screened potential with respect to b and multiplying by −1/(2·En) gives the deflection Ks/(En·b) · rs²/(b² + rs²). -/
theorem screened_deflection_from_path_integral (b Ks En rs : ℝ) (hb : 0 < b) (hKs : 0 < Ks) (hEn : 0 < En) (hrs : 0 < rs) :
    (-deriv (fun b ↦ Ks * log (1 + rs ^ 2 / b ^ 2)) b) / (2 * En) = Ks / (En * b) * rs ^ 2 / (b ^ 2 + rs ^ 2) := by
  have hder : HasDerivAt (fun b ↦ Ks * log (1 + rs ^ 2 / b ^ 2)) _ b :=
    ((((hasDerivAt_const _ (rs ^ 2)).fun_div ((hasDerivAt_id' _).fun_pow 2) (by positivity)).const_add 1).log (by positivity)).const_mul Ks
  rw [hder.deriv]
  field_simp
  ring

/-- The logarithmic slope of the screened deflection with respect to the impact parameter b is −(rs² + 3b²)/(rs² + b²). -/
theorem screened_deflection_logarithmic_slope (b Ks En rs : ℝ) (hb : 0 < b) (hKs : 0 < Ks) (hEn : 0 < En) (hrs : 0 < rs) :
    b * deriv (fun b ↦ log (Ks / (En * b) * rs ^ 2 / (b ^ 2 + rs ^ 2))) b = (-(rs ^ 2 + 3 * b ^ 2)) / (rs ^ 2 + b ^ 2) := by
  have hder : HasDerivAt (fun b ↦ log (Ks / (En * b) * rs ^ 2 / (b ^ 2 + rs ^ 2))) _ b :=
    ((((hasDerivAt_const _ Ks).fun_div ((hasDerivAt_id' _).const_mul En) (by positivity)).mul_const (rs ^ 2)).fun_div (((hasDerivAt_id' _).fun_pow 2).add_const (rs ^ 2)) (by positivity)).log (by positivity)
  rw [hder.deriv]
  field_simp
  ring

/-- Differentiating the path integral π·Cs/b of the inverse-square potential with respect to b and multiplying by −1/(2·En) gives the deflection π·Cs/(2·En·b²). -/
theorem inverse_square_deflection_from_path_integral (b Cs En : ℝ) (hb : 0 < b) (hCs : 0 < Cs) (hEn : 0 < En) :
    (-deriv (fun b ↦ π * Cs / b) b) / (2 * En) = π * Cs / (2 * En * b ^ 2) := by
  have hder : HasDerivAt (fun b ↦ π * Cs / b) _ b :=
    (hasDerivAt_const _ (π * Cs)).fun_div (hasDerivAt_id' _) (by positivity)
  rw [hder.deriv]
  ring

/-- With the strength Cs = Ks·rs/π, the inverse-square deflection equals the screened deflection at the impact parameter b = rs. -/
theorem deflections_agree_at_screening_radius (Ks En rs : ℝ) (hKs : 0 < Ks) (hEn : 0 < En) (hrs : 0 < rs) :
    Ks / (En * rs) * rs ^ 2 / (rs ^ 2 + rs ^ 2) = π * (Ks * rs / π) / (2 * En * rs ^ 2) := by
  field_simp
  ring

/-- The expression 2x/(1 + x²) for the ratio of screened to inverse-square loss cross-section, subtracted from 1, equals (1 − x)²/(1 + x²). -/
theorem one_minus_cross_section_ratio_eq_square_quotient (x : ℝ) (hx : 0 < x) :
    1 - 2 * x / (1 + x ^ 2) = (1 - x) ^ 2 / (1 + x ^ 2) := by
  field_simp
  ring

end SmallAngleDeflectionOfAnIon
